import Mathlib

/-!
# Source and drain series resistance in a FinFET: the common divisor of the terminal conductances

A FinFET has constant source and drain series resistances rs and rd. Gate current, charging currents and body effect are neglected, and temperature is fixed. At the internal bias, g is the intrinsic transconductance (derivative of current with respect to internal source-gate voltage) and d is the intrinsic output conductance (derivative with respect to internal source-drain voltage). Small-signal analysis gives the terminal transconductance g/Dx and output conductance d/Dx, with the divisor Dx = 1 + g·rs + d·(rs + rd); these expressions are taken as given. The intrinsic gain is g/d. As a function of any one parameter p among g, d, rs and rd, the divisor is a + b·p = a·(1 + s), where s is p divided by its crossover value a/b. Finally, m is the number of identical parallel fins, treated as a positive real, and rc is a source-side resistance they share.
-/

open Real

namespace SourceAndDrainSeriesResistanceIn

/-- The divisor Dx equals 1 + x·(1 + (1 + r)/A) in terms of the dimensionless groups x = g·rs, A = g/d and r = rd/rs. -/
theorem divisor_in_dimensionless_groups (g d rs rd Dx : ℝ) (hg : 0 < g) (hd : 0 < d) (hrs : 0 < rs) (hrd : 0 < rd)
    (eDx : Dx = 1 + g * rs + d * (rs + rd)) :
    1 + g * rs * (1 + (1 + rd / rs) / (g / d)) = Dx := by
  subst eDx
  field_simp
  ring

/-- At fixed g and d, the derivative of the divisor with respect to the source resistance is 1 + g/d times its derivative with respect to the drain resistance. -/
theorem source_to_drain_sensitivity_ratio_eq_one_add_gain (g d rs rd : ℝ) (hg : 0 < g) (hd : 0 < d) (hrs : 0 < rs) (hrd : 0 < rd)
    (hne : deriv (fun rd ↦ 1 + g * rs + d * (rs + rd)) rd ≠ 0) :
    deriv (fun rs ↦ 1 + g * rs + d * (rs + rd)) rs / deriv (fun rd ↦ 1 + g * rs + d * (rs + rd)) rd = 1 + g / d := by
  have hder1 : HasDerivAt (fun rs ↦ 1 + g * rs + d * (rs + rd)) _ rs :=
    (((hasDerivAt_id' _).const_mul g).const_add 1).fun_add (((hasDerivAt_id' _).add_const rd).const_mul d)
  have hder2 : HasDerivAt (fun rd ↦ 1 + g * rs + d * (rs + rd)) _ rd :=
    (((hasDerivAt_id' _).const_add rs).const_mul d).const_add (1 + g * rs)
  rw [hder1.deriv, hder2.deriv]
  field_simp
  ring

/-- For s > 0, the crossover factor 1/(1 + s) equals its small-parameter form 1 − s plus the exact remainder s²/(1 + s). -/
theorem crossover_factor_small_parameter_form_with_remainder (s : ℝ) (hs : 0 < s) :
    1 / (1 + s) = 1 - s + s ^ 2 / (1 + s) := by
  field_simp
  ring

/-- For s > 0, the crossover factor 1/(1 + s) equals its large-parameter form (1/s)·(1 − 1/s) plus the exact remainder 1/(s²·(1 + s)). -/
theorem crossover_factor_large_parameter_form_with_remainder (s : ℝ) (hs : 0 < s) :
    1 / (1 + s) = 1 / s * (1 - 1 / s) + 1 / (s ^ 2 * (1 + s)) := by
  field_simp
  ring

/-- With g, d and rd fixed, the derivative of the terminal transconductance with respect to the source resistance at rs = 0 is −g·(g + d)/(1 + d·rd)². -/
theorem terminal_transconductance_slope_at_zero_source_resistance (g d rd : ℝ) (hg : 0 < g) (hd : 0 < d) (hrd : 0 < rd)
    (hne : 1 + g * 0 + d * (0 + rd) ≠ 0) :
    deriv (fun rs ↦ g / (1 + g * rs + d * (rs + rd))) 0 = (-g) * (g + d) / (1 + d * rd) ^ 2 := by
  have hder : HasDerivAt (fun rs ↦ g / (1 + g * rs + d * (rs + rd))) _ 0 :=
    (hasDerivAt_const _ g).fun_div ((((hasDerivAt_id' _).const_mul g).const_add 1).fun_add (((hasDerivAt_id' _).add_const rd).const_mul d)) (by positivity)
  rw [hder.deriv]
  ring

/-- With g, d and rs fixed, the derivative of the terminal transconductance with respect to the drain resistance at rd = 0 is −g·d/(1 + (g + d)·rs)². -/
theorem terminal_transconductance_slope_at_zero_drain_resistance (g d rs : ℝ) (hg : 0 < g) (hd : 0 < d) (hrs : 0 < rs)
    (hne : 1 + g * rs + d * (rs + 0) ≠ 0) :
    deriv (fun rd ↦ g / (1 + g * rs + d * (rs + rd))) 0 = (-g) * d / (1 + (g + d) * rs) ^ 2 := by
  have hder : HasDerivAt (fun rd ↦ g / (1 + g * rs + d * (rs + rd))) _ 0 :=
    (hasDerivAt_const _ g).fun_div ((((hasDerivAt_id' _).const_add rs).const_mul d).const_add (1 + g * rs)) (by positivity)
  rw [hder.deriv]
  ring

/-- With g, rs and rd fixed, the derivative of the terminal transconductance with respect to the intrinsic output conductance at d = 0 is −g·(rs + rd)/(1 + g·rs)². -/
theorem terminal_transconductance_slope_at_zero_output_conductance (g rs rd : ℝ) (hg : 0 < g) (hrs : 0 < rs) (hrd : 0 < rd)
    (hne : 1 + g * rs + 0 * (rs + rd) ≠ 0) :
    deriv (fun d ↦ g / (1 + g * rs + d * (rs + rd))) 0 = (-g) * (rs + rd) / (1 + g * rs) ^ 2 := by
  have hder : HasDerivAt (fun d ↦ g / (1 + g * rs + d * (rs + rd))) _ 0 :=
    (hasDerivAt_const _ g).fun_div (((hasDerivAt_id' _).mul_const (rs + rd)).const_add (1 + g * rs)) (by positivity)
  rw [hder.deriv]
  ring

/-- For m parallel fins with total intrinsic conductances m·g and m·d, source resistance rs/m + rc and drain resistance rd/m, the divisor equals the single-fin value Dx plus m·(g + d)·rc. -/
theorem divisor_of_parallel_fins_with_shared_source_resistance (g d rs rd rc m Dx : ℝ) (hg : 0 < g) (hd : 0 < d) (hrs : 0 < rs) (hrd : 0 < rd)
    (hrc : 0 < rc) (hm : 0 < m) (eDx : Dx = 1 + g * rs + d * (rs + rd)) :
    1 + m * g * (rs / m + rc) + m * d * (rs / m + rc + rd / m) = Dx + m * (g + d) * rc := by
  subst eDx
  field_simp
  ring

end SourceAndDrainSeriesResistanceIn
